import Mathlib

/-!
# Vibrational entropy of a vacancy: oscillator entropy and mode count

The vibrational formation entropy of a vacancy in a monatomic harmonic crystal compares a periodic cell that has lost one atom with a perfect cell. Each vibrational mode is a quantum harmonic oscillator with quantum w = ħω and thermal energy t = k_BT, both positive. Its free energy, zero-point energy included, is t·log(2 sinh(w/(2t))). The derivative with respect to t at fixed w, with its sign reversed, is the entropy in units of k_B.

The perfect cell has n atoms, and the cell with the vacancy has n − 1. Uniform translations are not counted as vibrations, which leaves n − 1 and n − 2 modes per spatial dimension. The perfect cell enters the comparison with the weight (n − 1)/n, so that both sides have the same number of atoms.
-/

open Real

namespace VibrationalEntropyOfAVacancyOscillator

/-- The negative derivative of the free energy of a harmonic oscillator with respect to t = k_BT is (w/(2t)) coth(w/(2t)) − log(2 sinh(w/(2t))), the entropy in units of k_B. -/
theorem oscillator_entropy_from_free_energy (t w : ℝ) (ht : 0 < t) (hw : 0 < w) :
    -deriv (fun t ↦ t * log (2 * sinh (w / (2 * t)))) t = w / (2 * t) * cosh (w / (2 * t)) / sinh (w / (2 * t)) - log (2 * sinh (w / (2 * t))) := by
  have hder : HasDerivAt (fun t ↦ t * log (2 * sinh (w / (2 * t)))) _ t :=
    (hasDerivAt_id' _).fun_mul ((((hasDerivAt_const _ w).fun_div ((hasDerivAt_id' _).const_mul 2) (by positivity)).sinh.const_mul 2).log (by positivity))
  rw [hder.deriv]
  field_simp
  ring

/-- Weighted by (n − 1)/n, the n − 1 modes per dimension of the perfect cell exceed the n − 2 modes per dimension of the cell with the vacancy by 1/n. -/
theorem weighted_mode_count_of_perfect_cell (n : ℝ) (hn : 0 < n) :
    (n - 1) / n * (n - 1) = n - 2 + 1 / n := by
  field_simp
  ring

end VibrationalEntropyOfAVacancyOscillator
